import Mathlib

/-!
# Inverse response of a bound electron with radiation friction at imaginary frequency

A nonrelativistic, harmonically bound electron is coupled to radiation in the dipole approximation. Its quantum Langevin equation gives the position response χ(ω) = 1/(Kk − mω² − iωμ(ω)), with spring constant Kk, bare mass m and Fourier-transformed friction kernel μ.

Mm is the observed mass, and ta = e²/(6πε₀·Mm·c³) is the radiation damping time. The friction is Larmor's with an assumed form factor of cutoff angular frequency Oo: Re μ(ω) = Mm·ta·ω²·Oo²/(ω² + Oo²). Then m = Mm·(1 − ta·Oo), and at imaginary frequency ω = i·a the kernel is μ(i·a) = Mm·ta·Oo²·a/(a + Oo).

With these relations as premises, the left side of both theorems is the inverse response 1/χ(i·a) = Kk + m·a² + a·μ(i·a), which they rearrange algebraically. The quantities a, Mm, Kk, Oo and ta are positive.
-/

open Real

namespace InverseResponseOfABoundElectron

/-- At imaginary frequency i·a, the inverse response equals the cubic m·a³ + Mm·Oo·a² + Kk·a + Kk·Oo divided by a + Oo, where m = Mm·(1 − ta·Oo) is the bare mass. -/
theorem inverse_response_eq_cubic_over_linear (a Mm Kk Oo ta : ℝ) (ha : 0 < a) (hMm : 0 < Mm) (hKk : 0 < Kk) (hOo : 0 < Oo)
    (hta : 0 < ta) :
    Kk + Mm * (1 - ta * Oo) * a ^ 2 + a * Mm * ta * Oo ^ 2 * a / (a + Oo) = (Mm * (1 - ta * Oo) * a ^ 3 + Mm * Oo * a ^ 2 + Kk * a + Kk * Oo) / (a + Oo) := by
  field_simp
  ring

/-- At imaginary frequency i·a, the inverse response equals the spring constant Kk plus the inertial term Mm·a² of the observed mass multiplied by the factor 1 − Oo·ta·a/(a + Oo). -/
theorem inverse_response_eq_spring_plus_modified_inertia (a Mm Kk Oo ta : ℝ) (ha : 0 < a) (hMm : 0 < Mm) (hKk : 0 < Kk) (hOo : 0 < Oo)
    (hta : 0 < ta) :
    Kk + Mm * (1 - ta * Oo) * a ^ 2 + a * Mm * ta * Oo ^ 2 * a / (a + Oo) = Kk + Mm * a ^ 2 * (1 - Oo * ta * a / (a + Oo)) := by
  field_simp
  ring

end InverseResponseOfABoundElectron
